import Mathlib

/-!
# Optimum cleaning force between particle residue and pattern damage: algebra and calculus steps

A cleaning force F removes particles but damages pattern elements. With a reference force F₀, the logarithms ln(threshold/F₀) of the removal and damage thresholds are normally distributed with densities p₁, p₂, means m1 and m1 + Dl (Dl > 0) and common standard deviation s. Here x = ln(F/F₀), and y is a threshold value on the same logarithmic scale. The expected cost is A times the fraction of particles remaining plus B times the fraction of elements damaged; A and B are the costs of leaving all particles and of damaging all elements. Write lam = ln(A/B) and q = Dl/s. At x = x* + s·u, u standard deviations from the optimum x*, the cost exceeds its minimum by E(u). Its derivative, taken as given, is dE/du = 2H·exp(−lam·u/q − u²/2)·sinh(q·u/2), where H = √(AB/(2π))·exp(−q²/8 − lam²/(2q²)).
-/

open Real

namespace OptimumCleaningForceBetweenParticleResidue

/-- The exponent of the damage threshold density p₂ minus that of the removal threshold density p₁ is linear in the logarithmic force x. It equals Dl/s² times the offset of x from the midpoint m1 + Dl/2 of the two means. -/
theorem gaussian_exponent_difference_linear_in_log_force (x m1 s Dl : ℝ) (hs : 0 < s) (hDl : 0 < Dl) :
    ((x - m1) ^ 2 - (x - m1 - Dl) ^ 2) / (2 * s ^ 2) = Dl * (x - m1 - Dl / 2) / s ^ 2 := by
  ring

/-- The squared distances of y from the two means m1 and m1 + Dl add up to twice its squared distance from their midpoint, plus Dl²/2. -/
theorem sum_of_squared_distances_from_log_threshold_means (y m1 Dl : ℝ) (hDl : 0 < Dl) :
    (y - m1) ^ 2 + (y - m1 - Dl) ^ 2 = 2 * (y - m1 - Dl / 2) ^ 2 + Dl ^ 2 / 2 := by
  ring

/-- Half the derivative with respect to u of 2·exp(−lam·u/q − u²/2)·sinh(q·u/2), the expression for the excess cost slope dE/du divided by H, equals q/2 at the optimum u = 0. -/
theorem half_derivative_of_scaled_excess_cost_slope_at_optimum (lam q : ℝ) (hq : 0 < q) :
    deriv (fun u ↦ 2 * exp ((-lam) * u / q - u ^ 2 / 2) * sinh (q * u / 2)) 0 / 2 = q / 2 := by
  have hder : HasDerivAt (fun u ↦ 2 * exp ((-lam) * u / q - u ^ 2 / 2) * sinh (q * u / 2)) _ 0 :=
    (((((hasDerivAt_id' _).const_mul (-lam)).div_const q).fun_sub (((hasDerivAt_id' _).fun_pow 2).div_const 2)).exp.const_mul 2).fun_mul (((hasDerivAt_id' _).const_mul q).div_const 2).sinh
  rw [hder.deriv]
  norm_num

end OptimumCleaningForceBetweenParticleResidue
